import Mathlib

/-!
# The Prigogine–Defay ratio of a glass with two order parameters

A liquid freezes into a glass at temperature T and molar volume V. Two order parameters ξ₁, ξ₂ freeze together. The Gibbs energy's stiffness matrix ∂²G/∂ξᵢ∂ξⱼ is diagonal with entries k1, k2. At fixed temperature and pressure, a1, a2 are the entropy couplings ∂S/∂ξᵢ and b1, b2 the volume couplings ∂V/∂ξᵢ. All six are taken positive.

The liquid-minus-glass jumps in heat capacity, expansion coefficient and compressibility are ΔCp = T(a1²/k1 + a2²/k2), Δα = (a1·b1/k1 + a2·b2/k2)/V and Δκ = (b1²/k1 + b2²/k2)/V. Ps is the Prigogine–Defay ratio Π = ΔCp·Δκ/(TVΔα²).

Both rs and rr denote ρ = (b2/a2)/(b1/a1), comparing the order parameters' volume changes per unit entropy. The symbols ys, yy and lam denote y = (a2·b2/k2)/(a1·b1/k1), comparing their contributions to Δα.
-/

open Real

namespace ThePrigogineDefayRatioOfA

/-- For two order parameters with positive couplings and stiffnesses, the Prigogine–Defay ratio depends on the six parameters only through ρ and y: Π = (1 + y/ρ)(1 + yρ)/(1 + y)². -/
theorem prigogine_defay_ratio_in_terms_of_rho_and_y (a1 a2 b1 b2 k1 k2 Ps rs ys : ℝ) (ha1 : 0 < a1) (ha2 : 0 < a2) (hb1 : 0 < b1)
    (hb2 : 0 < b2) (hk1 : 0 < k1) (hk2 : 0 < k2)
    (ePs : Ps = (a1 ^ 2 / k1 + a2 ^ 2 / k2) * (b1 ^ 2 / k1 + b2 ^ 2 / k2) / (a1 * b1 / k1 + a2 * b2 / k2) ^ 2)
    (ers : rs = b2 / a2 / (b1 / a1)) (eys : ys = a2 * b2 / k2 / (a1 * b1 / k1)) :
    Ps = (1 + ys / rs) * (1 + ys * rs) / (1 + ys) ^ 2 := by
  subst eys ers ePs
  field_simp

/-- For positive couplings and stiffnesses, the Prigogine–Defay ratio is Π = 1 + ((ρ − 1)²/ρ)·y/(1 + y)². -/
theorem prigogine_defay_ratio_eq_one_add_mismatch_term (a1 a2 b1 b2 k1 k2 Ps rs ys : ℝ) (ha1 : 0 < a1) (ha2 : 0 < a2) (hb1 : 0 < b1)
    (hb2 : 0 < b2) (hk1 : 0 < k1) (hk2 : 0 < k2)
    (ePs : Ps = (a1 ^ 2 / k1 + a2 ^ 2 / k2) * (b1 ^ 2 / k1 + b2 ^ 2 / k2) / (a1 * b1 / k1 + a2 * b2 / k2) ^ 2)
    (ers : rs = b2 / a2 / (b1 / a1)) (eys : ys = a2 * b2 / k2 / (a1 * b1 / k1)) :
    Ps = 1 + (rs - 1) ^ 2 / rs * ys / (1 + ys) ^ 2 := by
  subst eys ers ePs
  field_simp
  ring

/-- For y > 0, the factor y/(1 + y)² in Π − 1 has the derivative (1 − y)/(1 + y)³ with respect to y. -/
theorem deriv_of_y_factor_in_mismatch_term (yy : ℝ) (hyy : 0 < yy) :
    deriv (fun yy ↦ yy / (1 + yy) ^ 2) yy = (1 - yy) / (1 + yy) ^ 3 := by
  have hder : HasDerivAt (fun yy ↦ yy / (1 + yy) ^ 2) _ yy :=
    (hasDerivAt_id' _).fun_div (((hasDerivAt_id' _).const_add 1).fun_pow 2) (by positivity)
  rw [hder.deriv]
  field_simp
  ring

/-- At y = 1, where the two order parameters contribute equally to Δα, the expression for Π equals (1 + ρ)²/(4ρ) for ρ > 0. -/
theorem prigogine_defay_ratio_at_equal_contributions (rr : ℝ) (hrr : 0 < rr) :
    (1 + 1 / rr) * (1 + 1 * rr) / (1 + 1) ^ 2 = (1 + rr) ^ 2 / (4 * rr) := by
  field_simp
  ring

/-- For positive ρ and y, the expression for Π is unchanged when y is replaced by 1/y at fixed ρ. -/
theorem prigogine_defay_ratio_invariant_under_inverting_y (rr lam : ℝ) (hrr : 0 < rr) (hlam : 0 < lam) :
    (1 + 1 / lam / rr) * (1 + 1 / lam * rr) / (1 + 1 / lam) ^ 2 = (1 + lam / rr) * (1 + lam * rr) / (1 + lam) ^ 2 := by
  field_simp
  ring

/-- For positive ρ and y, the second order parameter's share of Δκ, yρ/(1 + yρ), minus its share of Δα, y/(1 + y), equals y(ρ − 1)/((1 + yρ)(1 + y)). -/
theorem compressibility_share_sub_expansion_share (rr yy : ℝ) (hrr : 0 < rr) (hyy : 0 < yy) :
    yy * rr / (1 + yy * rr) - yy / (1 + yy) = yy * (rr - 1) / ((1 + yy * rr) * (1 + yy)) := by
  field_simp
  ring

end ThePrigogineDefayRatioOfA
